import Mathlib

/-!
# Residual misfit of a SiC precipitate exchanging self-interstitials with silicon

A spherical SiC precipitate (radius Rs, stress-free volume Vs, bulk modulus Ks) is bonded to infinite silicon (shear modulus Gs); both are isotropic and linearly elastic. The radial displacement at radius r is al·r inside and be·Rs³/r² outside. The linear misfit es = be−al is positive for an oversized particle; bes is the equilibrium be, and Bs = 4Ks·Gs/(3Ks+4Gs) the combined modulus. The elastic energy, particle plus matrix, is Vs·[9Ks·(be−es)²/2+6Gs·be²]; the particle's pressure is −3Ks·al.

The particle holds ms SiC pairs of volume vs, so Vs = ms·vs. After net emission of ns self-interstitials, each costing the chemical potential mus, its hole has relaxed volume (2ms+ns)·Os, Os being silicon's atomic volume. Then ens is the misfit, (Vs − hole volume)/(3Vs), and the free energy Fns is the elastic energy plus ns·mus. The misfit vanishes at ns = nzs, and kaps = Bs·Os²/Vs.
-/

open Real

namespace ResidualMisfitOfASicPrecipitate

/-- The radial displacement u = al·r + be·Rs³/r² has the dilatation (1/r²)·d(r²u)/dr = 3al at every r > 0, whatever the value of be. -/
theorem radial_modes_have_uniform_dilatation (r Rs al be : ℝ) (hr : 0 < r) (hRs : 0 < Rs) :
    deriv (fun r ↦ r ^ 2 * (al * r + be * Rs ^ 3 / r ^ 2)) r / r ^ 2 = 3 * al := by
  have hder : HasDerivAt (fun r ↦ r ^ 2 * (al * r + be * Rs ^ 3 / r ^ 2)) _ r :=
    ((hasDerivAt_id' _).fun_pow 2).fun_mul (((hasDerivAt_id' _).const_mul al).fun_add ((hasDerivAt_const _ (be * Rs ^ 3)).fun_div ((hasDerivAt_id' _).fun_pow 2) (by positivity)))
  rw [hder.deriv]
  field_simp
  ring

/-- At bes = 3Ks·es/(3Ks+4Gs), the derivatives with respect to be of the matrix energy and of the particle energy, both per particle volume, are equal and opposite. -/
theorem elastic_energy_stationary_at_equilibrium_amplitude (Ks Gs es bes : ℝ) (hKs : 0 < Ks) (hGs : 0 < Gs)
    (ebes : bes = 3 * Ks * es / (3 * Ks + 4 * Gs)) :
    deriv (fun be ↦ 6 * Gs * be ^ 2) bes = -deriv (fun be ↦ 9 * Ks * (be - es) ^ 2 / 2) bes := by
  subst ebes
  have hder1 : HasDerivAt (fun be ↦ 6 * Gs * be ^ 2) _ (3 * Ks * es / (3 * Ks + 4 * Gs)) :=
    ((hasDerivAt_id' _).fun_pow 2).const_mul (6 * Gs)
  have hder2 : HasDerivAt (fun be ↦ 9 * Ks * (be - es) ^ 2 / 2) _ (3 * Ks * es / (3 * Ks + 4 * Gs)) :=
    ((((hasDerivAt_id' _).sub_const es).fun_pow 2).const_mul (9 * Ks)).div_const 2
  rw [hder1.deriv, hder2.deriv]
  field_simp
  ring

/-- At mechanical equilibrium the particle's linear strain al = bes − es equals −4Gs·es/(3Ks+4Gs). -/
theorem particle_strain_at_equilibrium (Ks Gs es bes : ℝ) (hKs : 0 < Ks) (hGs : 0 < Gs)
    (ebes : bes = 3 * Ks * es / (3 * Ks + 4 * Gs)) :
    bes - es = (-4) * Gs * es / (3 * Ks + 4 * Gs) := by
  subst ebes
  field_simp
  ring

/-- At the amplitude bes, the elastic energies of particle and matrix add up to (9/2)·Bs·Vs·es². -/
theorem equilibrium_elastic_energy_quadratic_in_misfit (Ks Gs Vs es Bs bes : ℝ) (hKs : 0 < Ks) (hGs : 0 < Gs) (hVs : 0 < Vs)
    (eBs : Bs = 4 * Ks * Gs / (3 * Ks + 4 * Gs))
    (ebes : bes = 3 * Ks * es / (3 * Ks + 4 * Gs)) :
    Vs * (9 * Ks * (bes - es) ^ 2 / 2 + 6 * Gs * bes ^ 2) = 9 * Bs * Vs * es ^ 2 / 2 := by
  subst ebes eBs
  field_simp
  ring

/-- At the amplitude bes, the pressure in the particle equals 3Bs·es. -/
theorem particle_pressure_proportional_to_misfit (Ks Gs es Bs bes : ℝ) (hKs : 0 < Ks) (hGs : 0 < Gs)
    (eBs : Bs = 4 * Ks * Gs / (3 * Ks + 4 * Gs))
    (ebes : bes = 3 * Ks * es / (3 * Ks + 4 * Gs)) :
    (-3) * Ks * (bes - es) = 3 * Bs * es := by
  subst ebes eBs
  field_simp
  ring

/-- For the outer displacement u = bes·Rs³/r², the radial stress 2Gs·du/dr at r = Rs equals −3Bs·es, the negative of the particle's pressure. -/
theorem radial_matrix_stress_at_wall (Rs Ks Gs es Bs : ℝ) (hRs : 0 < Rs) (hKs : 0 < Ks) (hGs : 0 < Gs)
    (eBs : Bs = 4 * Ks * Gs / (3 * Ks + 4 * Gs)) :
    2 * Gs * deriv (fun r ↦ 3 * Ks * es / (3 * Ks + 4 * Gs) * Rs ^ 3 / r ^ 2) Rs = (-3) * Bs * es := by
  subst eBs
  have hder : HasDerivAt (fun r ↦ 3 * Ks * es / (3 * Ks + 4 * Gs) * Rs ^ 3 / r ^ 2) _ Rs :=
    (hasDerivAt_const _ (3 * Ks * es / (3 * Ks + 4 * Gs) * Rs ^ 3)).fun_div ((hasDerivAt_id' _).fun_pow 2) (by positivity)
  rw [hder.deriv]
  field_simp
  ring

/-- The inverse of the combined modulus Bs is the sum of the particle's compliance 1/Ks and the matrix's compliance 3/(4Gs). -/
theorem compliances_of_particle_and_matrix_add (Ks Gs Bs : ℝ) (hKs : 0 < Ks) (hGs : 0 < Gs) (eBs : Bs = 4 * Ks * Gs / (3 * Ks + 4 * Gs)) :
    1 / Bs = 1 / Ks + 3 / (4 * Gs) := by
  subst eBs
  field_simp
  ring

/-- For the sphere at mechanical equilibrium, the derivative of the elastic energy with respect to the misfit equals 3Vs times the pressure in the particle. -/
theorem energy_derivative_in_misfit_eq_three_volume_pressure (Ks Gs Vs es bes : ℝ) (hKs : 0 < Ks) (hGs : 0 < Gs) (hVs : 0 < Vs)
    (ebes : bes = 3 * Ks * es / (3 * Ks + 4 * Gs)) :
    deriv (fun es ↦ Vs * (9 * Ks * (3 * Ks * es / (3 * Ks + 4 * Gs) - es) ^ 2 / 2 + 6 * Gs * (3 * Ks * es / (3 * Ks + 4 * Gs)) ^ 2)) es = 3 * Vs * ((-3) * Ks * (bes - es)) := by
  subst ebes
  have hder : HasDerivAt (fun es ↦ Vs * (9 * Ks * (3 * Ks * es / (3 * Ks + 4 * Gs) - es) ^ 2 / 2 + 6 * Gs * (3 * Ks * es / (3 * Ks + 4 * Gs)) ^ 2)) _ es :=
    ((((((((hasDerivAt_id' _).const_mul (3 * Ks)).div_const (3 * Ks + 4 * Gs)).fun_sub (hasDerivAt_id' _)).fun_pow 2).const_mul (9 * Ks)).div_const 2).fun_add (((((hasDerivAt_id' _).const_mul (3 * Ks)).div_const (3 * Ks + 4 * Gs)).fun_pow 2).const_mul (6 * Gs))).const_mul Vs
  rw [hder.deriv]
  grind

/-- In terms of the net number ns of emitted interstitials, the free energy is the parabola kaps·(ns − nzs)²/2 + ns·mus. -/
theorem free_energy_parabolic_in_emitted_number (Ks Gs Os ms vs ns mus Bs ens Fns kaps nzs : ℝ) (hKs : 0 < Ks) (hGs : 0 < Gs)
    (hOs : 0 < Os) (hms : 0 < ms) (hvs : 0 < vs) (eBs : Bs = 4 * Ks * Gs / (3 * Ks + 4 * Gs))
    (eens : ens = (ms * vs - (2 * ms + ns) * Os) / (3 * ms * vs))
    (eFns : Fns = 9 * Bs * ms * vs * ens ^ 2 / 2 + ns * mus)
    (ekaps : kaps = Bs * Os ^ 2 / (ms * vs)) (enzs : nzs = ms * (vs / Os - 2)) :
    Fns = kaps * (ns - nzs) ^ 2 / 2 + ns * mus := by
  subst enzs ekaps eFns eens eBs
  field_simp
  ring

/-- Emitting one more interstitial changes the free energy by exactly mus − Os·p, where p is the mid-step pressure, 3Bs times the misfit at ns + 1/2. -/
theorem free_energy_change_of_one_emission (Ks Gs Os ms vs ns mus Bs ens Fns : ℝ) (hKs : 0 < Ks) (hGs : 0 < Gs) (hOs : 0 < Os)
    (hms : 0 < ms) (hvs : 0 < vs) (eBs : Bs = 4 * Ks * Gs / (3 * Ks + 4 * Gs))
    (eens : ens = (ms * vs - (2 * ms + ns) * Os) / (3 * ms * vs))
    (eFns : Fns = 9 * Bs * ms * vs * ens ^ 2 / 2 + ns * mus) :
    9 * (4 * Ks * Gs / (3 * Ks + 4 * Gs)) * ms * vs * ((ms * vs - (2 * ms + (ns + 1)) * Os) / (3 * ms * vs)) ^ 2 / 2 + (ns + 1) * mus - Fns = mus - Os * 3 * Bs * ((ms * vs - (2 * ms + (ns + 1 / 2)) * Os) / (3 * ms * vs)) := by
  subst eFns eens eBs
  field_simp
  ring

/-- At the balance point of the exchange, ns = nzs − mus/kaps, the misfit equals (3Ks+4Gs)·mus/(12Ks·Gs·Os), independent of ms and vs. -/
theorem residual_misfit_at_exchange_balance (Ks Gs Os ms vs mus Bs kaps nzs : ℝ) (hKs : 0 < Ks) (hGs : 0 < Gs) (hOs : 0 < Os)
    (hms : 0 < ms) (hvs : 0 < vs) (eBs : Bs = 4 * Ks * Gs / (3 * Ks + 4 * Gs))
    (ekaps : kaps = Bs * Os ^ 2 / (ms * vs)) (enzs : nzs = ms * (vs / Os - 2)) :
    (ms * vs - (2 * ms + (nzs - mus / kaps)) * Os) / (3 * ms * vs) = (3 * Ks + 4 * Gs) * mus / (12 * Ks * Gs * Os) := by
  subst enzs ekaps eBs
  field_simp
  ring

/-- The free energy at ns = nzs − mus/kaps minus that of the stress-free state ns = nzs equals −mus²/(2kaps). -/
theorem free_energy_at_balance_relative_to_stress_free_state (Ks Gs Os ms vs mus Bs kaps nzs : ℝ) (hKs : 0 < Ks) (hGs : 0 < Gs) (hOs : 0 < Os)
    (hms : 0 < ms) (hvs : 0 < vs) (eBs : Bs = 4 * Ks * Gs / (3 * Ks + 4 * Gs))
    (ekaps : kaps = Bs * Os ^ 2 / (ms * vs)) (enzs : nzs = ms * (vs / Os - 2)) :
    9 * (4 * Ks * Gs / (3 * Ks + 4 * Gs)) * ms * vs * ((ms * vs - (2 * ms + (nzs - mus / kaps)) * Os) / (3 * ms * vs)) ^ 2 / 2 + (nzs - mus / kaps) * mus - (9 * (4 * Ks * Gs / (3 * Ks + 4 * Gs)) * ms * vs * ((ms * vs - (2 * ms + nzs) * Os) / (3 * ms * vs)) ^ 2 / 2 + nzs * mus) = (-mus ^ 2) / (2 * kaps) := by
  subst enzs ekaps eBs
  field_simp
  ring

end ResidualMisfitOfASicPrecipitate
